import Mathlib

/-!
# Exchange, correlation and pressure of a uniform electron gas: three derivatives

Electrons of uniform density n at zero temperature are neutralised by a background or by ions. In Hartree atomic units, r is the density parameter rₛ, with 4πr³/3 = 1/n, and an energy per electron e(r) gives the pressure −e′(r)/(4πr²).

The exchange energy of the plane-wave determinant is proportional to ∫₀^∞ j₁(x)²/x dx, where x is the Fermi wave number times the electron separation. The symbol jo is the spherical Bessel function j₁(x), not j₀(x) = sin x/x.

Correlation is modelled by the energy per electron −a·log(1 + b/r + b/r²), with assumed positive parameters a and b.

For ions of charge Z with zero potential inside a fixed core radius r_c, smaller than the Wigner–Seitz sphere, the determinant's Wigner–Seitz energy per electron is Aa/r² − Bb/r + Cc/r³. The terms are kinetic, exchange plus Madelung, and core, with Cc = 3r_c²/2.
-/

open Real

namespace ExchangeCorrelationAndPressureOfA

/-- For x > 0, the spherical Bessel functions j₀(x) = sin x/x and j₁(x) = sin x/x² − cos x/x satisfy d(j₀² + j₁²)/dx = −4j₁²/x. -/
theorem deriv_spherical_bessel_sum_of_squares (x jo : ℝ) (hx : 0 < x) (ejo : jo = sin x / x ^ 2 - cos x / x) :
    deriv (fun x ↦ (sin x / x) ^ 2 + (sin x / x ^ 2 - cos x / x) ^ 2) x = (-4) * jo ^ 2 / x := by
  subst ejo
  have hder : HasDerivAt (fun x ↦ (sin x / x) ^ 2 + (sin x / x ^ 2 - cos x / x) ^ 2) _ x :=
    (((hasDerivAt_id' _).sin.fun_div (hasDerivAt_id' _) (by positivity)).fun_pow 2).fun_add ((((hasDerivAt_id' _).sin.fun_div ((hasDerivAt_id' _).fun_pow 2) (by positivity)).fun_sub ((hasDerivAt_id' _).cos.fun_div (hasDerivAt_id' _) (by positivity))).fun_pow 2)
  rw [hder.deriv]
  grind

/-- For positive r, a and b, the model correlation energy −a·log(1 + b/r + b/r²) has the derivative ab(r + 2)/(r(r² + br + b)) with respect to r. -/
theorem deriv_model_correlation_energy (r a b : ℝ) (hr : 0 < r) (ha : 0 < a) (hb : 0 < b) :
    deriv (fun r ↦ (-a) * log (1 + b / r + b / r ^ 2)) r = a * b * (r + 2) / (r * (r ^ 2 + b * r + b)) := by
  have hder : HasDerivAt (fun r ↦ (-a) * log (1 + b / r + b / r ^ 2)) _ r :=
    (((((hasDerivAt_const _ b).fun_div (hasDerivAt_id' _) (by positivity)).const_add 1).fun_add ((hasDerivAt_const _ b).fun_div ((hasDerivAt_id' _).fun_pow 2) (by positivity))).log (by positivity)).const_mul (-a)
  rw [hder.deriv]
  field_simp
  ring

/-- For positive r and positive constants Aa, Bb and Cc, the energy per electron e = Aa/r² − Bb/r + Cc/r³ gives the pressure −e′/(4πr²) = (2·Aa·r − Bb·r² + 3·Cc)/(4πr⁶). -/
theorem pressure_of_wigner_seitz_energy_with_core (r Aa Bb Cc : ℝ) (hr : 0 < r) (hAa : 0 < Aa) (hBb : 0 < Bb) (hCc : 0 < Cc) :
    (-deriv (fun r ↦ Aa / r ^ 2 - Bb / r + Cc / r ^ 3) r) / (4 * π * r ^ 2) = (2 * Aa * r - Bb * r ^ 2 + 3 * Cc) / (4 * π * r ^ 6) := by
  have hder : HasDerivAt (fun r ↦ Aa / r ^ 2 - Bb / r + Cc / r ^ 3) _ r :=
    (((hasDerivAt_const _ Aa).fun_div ((hasDerivAt_id' _).fun_pow 2) (by positivity)).fun_sub ((hasDerivAt_const _ Bb).fun_div (hasDerivAt_id' _) (by positivity))).fun_add ((hasDerivAt_const _ Cc).fun_div ((hasDerivAt_id' _).fun_pow 3) (by positivity))
  rw [hder.deriv]
  field_simp
  ring

end ExchangeCorrelationAndPressureOfA
